import Mathlib

/-!
# Mid-opening stress in silicon under a compressive liner with an opening

A compressive SiN liner covers silicon except for an opening of width 2a, so a is the half-width. The silicon is modelled as a linear elastic, isotropic half-space in plane strain; x runs along the surface from the middle of the opening, z is the depth, and tension is positive. The liner is a membrane with compressive force of magnitude P per unit width. It applies tangential line loads +P at x = −a and −P at x = +a, both directed into the opening. Flamant's solution is taken as a premise: a line load P along +x gives σxx = −2Pξ³/(π(ξ² + z²)²) at horizontal offset ξ from the load. The symbol smid denotes 4Pa³/(π(a² + z²)²), the magnitude of the compression at x = 0 and depth z, and k is a dimensionless scale factor. All of a, z, P and k are positive.
-/

open Real

namespace MidOpeningStressInSiliconUnder

/-- Midway between the edges, at depth z, the Flamant stresses σxx of the load +P (offset +a) and the load −P (offset −a) add up to −smid, a compression of magnitude 4Pa³/(π(a² + z²)²). -/
theorem edge_load_stresses_sum_to_mid_opening_compression (z a P smid : ℝ) (hz : 0 < z) (ha : 0 < a) (hP : 0 < P)
    (hne : π * ((-a) ^ 2 + z ^ 2) ^ 2 ≠ 0)
    (esmid : smid = 4 * P * a ^ 3 / (π * (a ^ 2 + z ^ 2) ^ 2)) :
    (-2) * P * a ^ 3 / (π * (a ^ 2 + z ^ 2) ^ 2) - (-2) * P * (-a) ^ 3 / (π * ((-a) ^ 2 + z ^ 2) ^ 2) = -smid := by
  subst esmid
  ring

/-- For the half-width a = √3·z, the mid-opening compression at depth z equals 3√3·P/(4πz). -/
theorem compression_at_half_width_sqrt_three_times_depth (z P : ℝ) (hz : 0 < z) (hP : 0 < P) :
    4 * P * (√3 * z) ^ 3 / (π * ((√3 * z) ^ 2 + z ^ 2) ^ 2) = 3 * √3 * P / (4 * π * z) := by
  field_simp
  rw [Real.sq_sqrt (by positivity)]
  ring

/-- Multiplying the half-width a, the depth z and the edge force P by the same positive factor k leaves the mid-opening compression smid unchanged. -/
theorem compression_invariant_under_common_scaling (z a P k smid : ℝ) (hz : 0 < z) (ha : 0 < a) (hP : 0 < P) (hk : 0 < k)
    (esmid : smid = 4 * P * a ^ 3 / (π * (a ^ 2 + z ^ 2) ^ 2)) :
    4 * (k * P) * (k * a) ^ 3 / (π * ((k * a) ^ 2 + (k * z) ^ 2) ^ 2) = smid := by
  subst esmid
  field_simp

end MidOpeningStressInSiliconUnder
